import Mathlib

/-!
# Width dependence of the RC product of a model copper line at fixed pitch

Parallel model copper lines of rectangular cross-section have width ws, pitch ps and height h, so the gap between neighbours is ps − ws, with 0 < ws < ps. The resistivity is assumed to be ρ₀(1 + qs/ws), where qs is a positive length. The capacitance is that of two parallel-plate capacitors formed by the sidewalls and the grounded neighbours, with permittivity kε₀ in the gaps. The product of resistance and capacitance per unit length is then rc = 2kε₀ρ₀·f(ws), with the geometric factor f(ws) = (ws + qs)/(ws²(ps − ws)). Only ws varies, and the derivative is taken with respect to ws. The theorems are calculus and algebra steps in finding the width that minimises rc. They concern the logarithmic derivative f′/f and its numerator N(ws) = 2ws² + (3qs − ps)ws − 2ps·qs.
-/

open Real

namespace WidthDependenceOfTheRcProduct

/-- The logarithmic derivative f′/f of the geometric factor of rc with respect to the width equals 1/(ws + qs) − 2/ws + 1/(ps − ws). -/
theorem log_derivative_of_rc_factor (ws ps qs : ℝ) (hws : 0 < ws) (hps : 0 < ps) (hqs : 0 < qs)
    (hne : (ws + qs) / (ws ^ 2 * (ps - ws)) ≠ 0) (hne1 : ws ^ 2 * (ps - ws) ≠ 0)
    (hne2 : ps - ws ≠ 0) :
    deriv (fun ws ↦ (ws + qs) / (ws ^ 2 * (ps - ws))) ws / ((ws + qs) / (ws ^ 2 * (ps - ws))) = 1 / (ws + qs) - 2 / ws + 1 / (ps - ws) := by
  have hder : HasDerivAt (fun ws ↦ (ws + qs) / (ws ^ 2 * (ps - ws))) _ ws :=
    ((hasDerivAt_id' _).add_const qs).fun_div (((hasDerivAt_id' _).fun_pow 2).fun_mul ((hasDerivAt_id' _).const_sub ps)) hne1
  rw [hder.deriv]
  field_simp
  ring

/-- The three terms of the logarithmic derivative combine into the single fraction N(ws)/[ws(ws + qs)(ps − ws)]. -/
theorem log_derivative_over_common_denominator (ws ps qs : ℝ) (hws : 0 < ws) (hps : 0 < ps) (hqs : 0 < qs) (hne : ps - ws ≠ 0)
    (hne1 : ws * (ws + qs) * (ps - ws) ≠ 0) :
    1 / (ws + qs) - 2 / ws + 1 / (ps - ws) = (2 * ws ^ 2 + (3 * qs - ps) * ws - 2 * ps * qs) / (ws * (ws + qs) * (ps - ws)) := by
  field_simp
  ring

/-- The numerator obtained by putting the three terms over their common denominator expands to the quadratic N(ws) = 2ws² + (3qs − ps)ws − 2ps·qs. -/
theorem slope_numerator_expands_to_quadratic (ws ps qs : ℝ) (hws : 0 < ws) (hps : 0 < ps) (hqs : 0 < qs) :
    ws * (ps - ws) - 2 * (ws + qs) * (ps - ws) + ws * (ws + qs) = 2 * ws ^ 2 + (3 * qs - ps) * ws - 2 * ps * qs := by
  ring

/-- At a width equal to the pitch, the quadratic N takes the value ps(ps + qs). -/
theorem slope_numerator_at_full_pitch (ps qs : ℝ) (hps : 0 < ps) (hqs : 0 < qs) :
    2 * ps ^ 2 + (3 * qs - ps) * ps - 2 * ps * qs = ps * (ps + qs) := by
  ring

/-- At a width of half the pitch, the quadratic N takes the value −ps·qs/2. -/
theorem slope_numerator_at_half_pitch (ps qs : ℝ) (hps : 0 < ps) (hqs : 0 < qs) :
    2 * (ps / 2) ^ 2 + (3 * qs - ps) * (ps / 2) - 2 * ps * qs = (-ps) * qs / 2 := by
  ring

/-- At a width of two thirds of the pitch, the quadratic N takes the value 2ps²/9, independent of qs. -/
theorem slope_numerator_at_two_thirds_pitch (ps qs : ℝ) (hps : 0 < ps) (hqs : 0 < qs) :
    2 * (2 * ps / 3) ^ 2 + (3 * qs - ps) * (2 * ps / 3) - 2 * ps * qs = 2 * ps ^ 2 / 9 := by
  ring

end WidthDependenceOfTheRcProduct
